import Mathlib

/-!
# Drude conductivity of a many-valley conductor at the Ioffe–Regel limit

Independent electrons at zero temperature fill gg equivalent isotropic parabolic valleys in d = 3 or 2 dimensions; spin is counted separately. Transport is semiclassical, with one relaxation time tt. Further, mm is the mass, ee the elementary charge, hb is ħ = h/2π, kf the Fermi wave number within a valley, ell the mean free path, nn the total sheet density and LL a film's thickness.

Taken as given are the total density n = gg·kf³/(3π²) (d = 3) or gg·kf²/(2π) (d = 2), Fermi energy E_F = hb²·kf²/(2·mm), Fermi velocity v_F = hb·kf/mm, ell = v_F·tt, density of states ν = (d/2)·n/E_F, diffusion coefficient D = v_F²·tt/d, and the Drude and Einstein conductivities n·ee²·tt/mm and ee²·ν·D (sheet conductances for d = 2). The Ioffe–Regel limit is, by convention, kf·ell = 1. The theorems are algebraic identities between these expressions.
-/

open Real

namespace DrudeConductivityOfAManyValley

/-- The Lorentzian spectrum 1/((k − kf)² + 1/(4·ell²)) of a wave whose intensity decays over the length ell has half its peak value at k − kf = 1/(2·ell). -/
theorem damped_wave_spectrum_half_maximum (ell : ℝ) (hell : 0 < ell) (hne : 0 ^ 2 + 1 / (4 * ell ^ 2) ≠ 0) :
    1 / ((1 / (2 * ell)) ^ 2 + 1 / (4 * ell ^ 2)) = 1 / (0 ^ 2 + 1 / (4 * ell ^ 2)) / 2 := by
  ring

/-- In three dimensions the density of states at the Fermi level, (3/2)·n/E_F, equals gg·mm·kf/(π²·hb²). -/
theorem density_of_states_3d (kf hb mm gg : ℝ) (hkf : 0 < kf) (hhb : 0 < hb) (hmm : 0 < mm) (hgg : 0 < gg) :
    3 / 2 * (gg * kf ^ 3 / (3 * π ^ 2)) / (hb ^ 2 * kf ^ 2 / (2 * mm)) = gg * mm * kf / (π ^ 2 * hb ^ 2) := by
  field_simp

/-- In two dimensions the density of states n/E_F equals gg·mm/(π·hb²), independent of kf. -/
theorem density_of_states_2d (kf hb mm gg : ℝ) (hkf : 0 < kf) (hhb : 0 < hb) (hmm : 0 < mm) (hgg : 0 < gg) :
    gg * kf ^ 2 / (2 * π) / (hb ^ 2 * kf ^ 2 / (2 * mm)) = gg * mm / (π * hb ^ 2) := by
  field_simp

/-- In three dimensions the Einstein form ee²·ν·v_F²·tt/3 equals the Drude form n·ee²·tt/mm when both ν and n count all gg valleys. -/
theorem einstein_eq_drude_3d (kf ee hb mm tt gg : ℝ) (hkf : 0 < kf) (hee : 0 < ee) (hhb : 0 < hb) (hmm : 0 < mm)
    (htt : 0 < tt) (hgg : 0 < gg) :
    ee ^ 2 * (gg * mm * kf / (π ^ 2 * hb ^ 2)) * (hb * kf / mm) ^ 2 * tt / 3 = gg * kf ^ 3 / (3 * π ^ 2) * ee ^ 2 * tt / mm := by
  field_simp

/-- In two dimensions the Einstein form ee²·ν·v_F²·tt/2 equals the Drude form n·ee²·tt/mm when both ν and n count all gg valleys. -/
theorem einstein_eq_drude_2d (kf ee hb mm tt gg : ℝ) (hkf : 0 < kf) (hee : 0 < ee) (hhb : 0 < hb) (hmm : 0 < mm)
    (htt : 0 < tt) (hgg : 0 < gg) :
    ee ^ 2 * (gg * mm / (π * hb ^ 2)) * (hb * kf / mm) ^ 2 * tt / 2 = gg * kf ^ 2 / (2 * π) * ee ^ 2 * tt / mm := by
  field_simp

/-- With D = hb/(3·mm), its value at kf·ell = 1, the three-dimensional Einstein conductivity equals gg·ee²·kf/(3π²·hb). -/
theorem einstein_conductivity_at_ioffe_regel_limit_3d (kf ee hb mm gg : ℝ) (hkf : 0 < kf) (hee : 0 < ee) (hhb : 0 < hb) (hmm : 0 < mm)
    (hgg : 0 < gg) :
    ee ^ 2 * (gg * mm * kf / (π ^ 2 * hb ^ 2)) * hb / (3 * mm) = gg * ee ^ 2 * kf / (3 * π ^ 2 * hb) := by
  field_simp

/-- With D = hb/(2·mm), its value at kf·ell = 1, the Einstein sheet conductance equals gg·ee²/(2π·hb), that is, gg·ee²/h. -/
theorem einstein_conductance_at_ioffe_regel_limit_2d (ee hb mm gg : ℝ) (hee : 0 < ee) (hhb : 0 < hb) (hmm : 0 < mm) (hgg : 0 < gg) :
    ee ^ 2 * (gg * mm / (π * hb ^ 2)) * hb / (2 * mm) = gg * ee ^ 2 / (2 * π * hb) := by
  field_simp

/-- With the relaxation time written as mm·ell/(hb·kf), the three-dimensional Drude conductivity equals gg·ee²·kf/(3π²·hb) times kf·ell. -/
theorem drude_conductivity_in_terms_of_kf_ell_3d (kf ee hb mm gg ell : ℝ) (hkf : 0 < kf) (hee : 0 < ee) (hhb : 0 < hb) (hmm : 0 < mm)
    (hgg : 0 < gg) (hell : 0 < ell) :
    gg * kf ^ 3 / (3 * π ^ 2) * ee ^ 2 * (mm * ell / (hb * kf)) / mm = gg * ee ^ 2 * kf / (3 * π ^ 2 * hb) * (kf * ell) := by
  field_simp

/-- With the relaxation time written as mm·ell/(hb·kf), the Drude sheet conductance equals gg·ee²/h times kf·ell. -/
theorem drude_conductance_in_terms_of_kf_ell_2d (kf ee hb mm gg ell : ℝ) (hkf : 0 < kf) (hee : 0 < ee) (hhb : 0 < hb) (hmm : 0 < mm)
    (hgg : 0 < gg) (hell : 0 < ell) :
    gg * kf ^ 2 / (2 * π) * ee ^ 2 * (mm * ell / (hb * kf)) / mm = gg * ee ^ 2 / (2 * π * hb) * (kf * ell) := by
  field_simp

/-- In a sheet with kf² = 2π·nn/gg, the product kf·ell = hb·kf²·tt/mm equals 1/gg at tt = mm/(hb·2π·nn), the relaxation time that a count omitting the valleys assigns to the Ioffe–Regel limit. -/
theorem kf_ell_at_single_valley_relaxation_time_2d (hb mm nn gg : ℝ) (hhb : 0 < hb) (hmm : 0 < mm) (hnn : 0 < nn) (hgg : 0 < gg) :
    hb * (2 * π * nn / gg) * (mm / (hb * 2 * π * nn)) / mm = 1 / gg := by
  field_simp

/-- At kf = π/LL, where LL is the film thickness, the sheet density gg·kf²/(2π) equals gg·π/(2·LL²). -/
theorem sheet_density_at_kf_eq_pi_div_thickness (gg LL : ℝ) (hgg : 0 < gg) (hLL : 0 < LL) :
    gg * (π / LL) ^ 2 / (2 * π) = gg * π / (2 * LL ^ 2) := by
  field_simp

end DrudeConductivityOfAManyValley
